import Mathlib

/-!
# Exponents in the mean bit-line leakage of cells with Gaussian thresholds

N unselected memory cells leak in parallel into a bit line. A cell's margin xs is its threshold voltage minus the word-line voltage; margins are Gaussian with mean Ms and standard deviation ss > 0. For xs ≥ 0 a cell carries the subthreshold current I₀·exp(−xs/vs), with slope voltage vs = nkT/q > 0 (slope factor n, Boltzmann constant k, temperature T, elementary charge q). Continuing this law to all margins gives the mean leakage L = N·I₀·exp(−Ms/vs + ss²/(2vs²)), whose largest contribution comes from the dominant margin Ms − ss²/vs. Write aa = ss/vs and zs = (Ms − ss²/vs)/ss. If the current is instead clamped at I₀ for negative margins, the mean leakage divided by L is Φ(zs) + exp(aa·zs + aa²/2)·Φ(−zs − aa), with Φ the standard normal distribution function. The theorems concern the exponents in these expressions.
-/

open Real

namespace ExponentsInTheMeanBitLine

/-- The exponent of the exponential cell current times the Gaussian margin density equals the margin-independent term −Ms/vs + ss²/(2vs²) plus the exponent of a Gaussian with the same standard deviation ss, centred at the dominant margin Ms − ss²/vs. -/
theorem current_weighted_gaussian_exponent_complete_square (ss vs xs Ms : ℝ) (hss : 0 < ss) (hvs : 0 < vs) :
    (-xs) / vs - (xs - Ms) ^ 2 / (2 * ss ^ 2) = (-Ms) / vs + ss ^ 2 / (2 * vs ^ 2) - (xs - (Ms - ss ^ 2 / vs)) ^ 2 / (2 * ss ^ 2) := by
  field_simp
  ring

/-- In the second term of the leakage ratio for clamped cells, the prefactor's exponent aa·zs + aa²/2 and the Gaussian exponent −(zs + aa)²/2 belonging to the tail Φ(−zs − aa) add up to −zs²/2. -/
theorem clamped_prefactor_and_tail_exponents_combine (aa zs : ℝ) (haa : 0 < aa) :
    aa * zs + aa ^ 2 / 2 - (zs + aa) ^ 2 / 2 = (-zs ^ 2) / 2 := by
  ring

/-- At fixed Ms and ss, the slope voltage vs times the derivative with respect to vs of the leakage exponent −Ms/vs + ss²/(2vs²) equals the dominant margin Ms − ss²/vs divided by vs. -/
theorem slope_voltage_times_leakage_exponent_derivative (ss vs Ms : ℝ) (hss : 0 < ss) (hvs : 0 < vs) :
    vs * deriv (fun vs ↦ (-Ms) / vs + ss ^ 2 / (2 * vs ^ 2)) vs = (Ms - ss ^ 2 / vs) / vs := by
  have hder : HasDerivAt (fun vs ↦ (-Ms) / vs + ss ^ 2 / (2 * vs ^ 2)) _ vs :=
    ((hasDerivAt_const _ (-Ms)).fun_div (hasDerivAt_id' _) (by positivity)).fun_add ((hasDerivAt_const _ (ss ^ 2)).fun_div (((hasDerivAt_id' _).fun_pow 2).const_mul 2) (by positivity))
  rw [hder.deriv]
  field_simp
  ring

end ExponentsInTheMeanBitLine
